import Mathlib

/-!
# Midgap voltage shift and channel swing of a p-channel silicon transistor

A p-channel silicon transistor has interface traps of uniform density D per area and energy, neutral at midgap. Irradiation adds dD to D and dQ to the oxide charge. The hole charge of the channel is left out of the charge balance.

u is the upward surface band bending, equal to pb at midgap and 2·pb at threshold. q is the elementary charge, w the thermal energy k_B·T, Cx the oxide capacitance per area, and log the natural logarithm. Gate voltages are counted from a constant offset.

In the first theorem, the depletion charge per area is G·√u and Q0 is the oxide charge per area before irradiation. In the others, the depletion capacitance per area Cs is constant, and Q0 is the oxide charge plus any constant part of the depletion charge. There the channel current is its threshold value times exp(q·(u − 2·pb)/w).
-/

open Real

namespace MidgapVoltageShiftAndChannelSwing

/-- The gate voltage at midgap shifts by minus the added oxide charge per area divided by the oxide capacitance per area, with no contribution from the added interface traps. -/
theorem midgap_voltage_shift_eq_neg_oxide_charge_div_capacitance (pb Cx G D dD q Q0 dQ : ℝ) (hpb : 0 < pb) (hCx : 0 < Cx) (hG : 0 < G) (hD : 0 < D)
    (hdD : 0 < dD) (hq : 0 < q) (hQ0 : 0 < Q0) (hdQ : 0 < dQ) :
    (-pb) - (G * √pb + Q0 + dQ + q ^ 2 * (D + dD) * (pb - pb)) / Cx - ((-pb) - (G * √pb + Q0 + q ^ 2 * D * (pb - pb)) / Cx) = (-dQ) / Cx := by
  ring

/-- The channel swing, minus the change in gate voltage per decade of channel current, is w·log 10/q times 1 + (Cs + q²·D)/Cx. -/
theorem channel_swing_eq_depletion_and_trap_capacitance (u pb Cx Cs D q w Q0 : ℝ) (hu : 0 < u) (hpb : 0 < pb) (hCx : 0 < Cx) (hCs : 0 < Cs)
    (hD : 0 < D) (hq : 0 < q) (hw : 0 < w) (hQ0 : 0 < Q0)
    (hne : deriv (fun u ↦ q * (u - 2 * pb) / (w * log 10)) u ≠ 0) (hne1 : w * log 10 ≠ 0) :
    (-deriv (fun u ↦ (-u) - (Cs * u + Q0 + q ^ 2 * D * (u - pb)) / Cx) u) / deriv (fun u ↦ q * (u - 2 * pb) / (w * log 10)) u = w * log 10 / q * (1 + (Cs + q ^ 2 * D) / Cx) := by
  have hder1 : HasDerivAt (fun u ↦ (-u) - (Cs * u + Q0 + q ^ 2 * D * (u - pb)) / Cx) _ u :=
    (hasDerivAt_id' _).fun_neg.fun_sub (((((hasDerivAt_id' _).const_mul Cs).add_const Q0).fun_add (((hasDerivAt_id' _).sub_const pb).const_mul (q ^ 2 * D))).div_const Cx)
  have hder2 : HasDerivAt (fun u ↦ q * (u - 2 * pb) / (w * log 10)) _ u :=
    (((hasDerivAt_id' _).sub_const (2 * pb)).const_mul q).div_const (w * log 10)
  rw [hder1.deriv, hder2.deriv]
  field_simp
  ring

/-- The gate voltage at midgap minus that at threshold equals the channel swing times q·pb/(w·log 10), the number of decades of channel current between the two points. -/
theorem midgap_sub_threshold_voltage_eq_decades_mul_swing (u pb Cx Cs D q w Q0 : ℝ) (hu : 0 < u) (hpb : 0 < pb) (hCx : 0 < Cx) (hCs : 0 < Cs)
    (hD : 0 < D) (hq : 0 < q) (hw : 0 < w) (hQ0 : 0 < Q0) (hne : w * log 10 ≠ 0)
    (hne1 : deriv (fun u ↦ q * (u - 2 * pb) / (w * log 10)) u ≠ 0) :
    (-pb) - (Cs * pb + Q0 + q ^ 2 * D * (pb - pb)) / Cx - ((-(2 * pb)) - (Cs * (2 * pb) + Q0 + q ^ 2 * D * (2 * pb - pb)) / Cx) = q * pb / (w * log 10) * ((-deriv (fun u ↦ (-u) - (Cs * u + Q0 + q ^ 2 * D * (u - pb)) / Cx) u) / deriv (fun u ↦ q * (u - 2 * pb) / (w * log 10)) u) := by
  have hder1 : HasDerivAt (fun u ↦ (-u) - (Cs * u + Q0 + q ^ 2 * D * (u - pb)) / Cx) _ u :=
    (hasDerivAt_id' _).fun_neg.fun_sub (((((hasDerivAt_id' _).const_mul Cs).add_const Q0).fun_add (((hasDerivAt_id' _).sub_const pb).const_mul (q ^ 2 * D))).div_const Cx)
  have hder2 : HasDerivAt (fun u ↦ q * (u - 2 * pb) / (w * log 10)) _ u :=
    (((hasDerivAt_id' _).sub_const (2 * pb)).const_mul q).div_const (w * log 10)
  rw [hder1.deriv, hder2.deriv]
  field_simp
  ring

end MidgapVoltageShiftAndChannelSwing
